import Mathlib

/-!
# Retention lifetime of a SONOS memory cell: T-model and Arrhenius extrapolation

The retention lifetime of a SONOS memory cell is the time in which its stored charge falls to a fixed failure value. In the T-model it is proportional to exp(−T/Tz), with absolute temperature T and a positive constant Tz. An Arrhenius line is straight in x = 1/T for the logarithm of the lifetime. It touches the T-model curve at Tb or crosses it at Ta and Tc, and is extrapolated to the use temperature Tu. The Boltzmann constant is kk, and b = 1/(kk·T). The apparent activation energy is the derivative of the logarithm of the lifetime with respect to b.

For three parallel loss mechanisms with the same dependence on the remaining charge, a1, a2, a3 are the constant rate prefactors and e1, e2, e3 the activation energies. The lifetime is inversely proportional to R3, the summed temperature-dependent rate factor; M1 is the rate-weighted mean energy.
-/

open Real

namespace RetentionLifetimeOfASonosMemory

/-- The apparent activation energy of the T-model at temperature T is kk·T²/Tz. -/
theorem t_model_apparent_activation_energy (T Tz kk : ℝ) (hT : 0 < T) (hTz : 0 < Tz) (hkk : 0 < kk) :
    deriv (fun b ↦ (-1) / (kk * Tz * b)) (1 / (kk * T)) = kk * T ^ 2 / Tz := by
  have hder : HasDerivAt (fun b ↦ (-1) / (kk * Tz * b)) _ (1 / (kk * T)) :=
    (hasDerivAt_const _ (-1)).fun_div ((hasDerivAt_id' _).const_mul (kk * Tz)) (by positivity)
  rw [hder.deriv]
  field_simp
  ring

/-- For the Arrhenius line tangent to the T-model curve at Tb, the logarithm of the ratio of its lifetime to the T-model lifetime at Tu is (Tb − Tu)²/(Tz·Tu). -/
theorem tangent_arrhenius_log_error (Tz Tb Tu : ℝ) (hTz : 0 < Tz) (hTb : 0 < Tb) (hTu : 0 < Tu) :
    (-Tb) / Tz + deriv (fun x ↦ (-1) / (Tz * x)) (1 / Tb) * (1 / Tu - 1 / Tb) + Tu / Tz = (Tb - Tu) ^ 2 / (Tz * Tu) := by
  have hder : HasDerivAt (fun x ↦ (-1) / (Tz * x)) _ (1 / Tb) :=
    (hasDerivAt_const _ (-1)).fun_div ((hasDerivAt_id' _).const_mul Tz) (by positivity)
  rw [hder.deriv]
  field_simp
  ring

/-- For the Arrhenius line that meets the T-model curve at two different temperatures Ta and Tc, the logarithm of the ratio of its lifetime to the T-model lifetime at Tu is (Ta − Tu)(Tc − Tu)/(Tz·Tu). -/
theorem two_crossing_arrhenius_log_error (Tz Tu Ta Tc : ℝ) (hTz : 0 < Tz) (hTu : 0 < Tu) (hTa : 0 < Ta) (hTc : 0 < Tc)
    (hne : 1 / Ta - 1 / Tc ≠ 0) :
    (-Ta) / Tz + (Tc - Ta) / Tz / (1 / Ta - 1 / Tc) * (1 / Tu - 1 / Ta) + Tu / Tz = (Ta - Tu) * (Tc - Tu) / (Tz * Tu) := by
  grind

/-- For three parallel Arrhenius mechanisms, minus the derivative of the logarithm of the summed rate factor with respect to b is the rate-weighted mean of their activation energies. -/
theorem parallel_mechanisms_neg_log_rate_deriv_eq_mean_energy (b a1 a2 a3 e1 e2 e3 R3 M1 : ℝ) (hb : 0 < b) (ha1 : 0 < a1) (ha2 : 0 < a2) (ha3 : 0 < a3)
    (he1 : 0 < e1) (he2 : 0 < e2) (he3 : 0 < e3)
    (eR3 : R3 = a1 * exp ((-e1) * b) + a2 * exp ((-e2) * b) + a3 * exp ((-e3) * b))
    (eM1 : M1 = (e1 * a1 * exp ((-e1) * b) + e2 * a2 * exp ((-e2) * b) + e3 * a3 * exp ((-e3) * b)) / R3) :
    -deriv (fun b ↦ log (a1 * exp ((-e1) * b) + a2 * exp ((-e2) * b) + a3 * exp ((-e3) * b))) b = M1 := by
  subst eM1 eR3
  have hder : HasDerivAt (fun b ↦ log (a1 * exp ((-e1) * b) + a2 * exp ((-e2) * b) + a3 * exp ((-e3) * b))) _ b :=
    (((((hasDerivAt_id' _).const_mul (-e1)).exp.const_mul a1).fun_add (((hasDerivAt_id' _).const_mul (-e2)).exp.const_mul a2)).fun_add (((hasDerivAt_id' _).const_mul (-e3)).exp.const_mul a3)).log (by positivity)
  rw [hder.deriv]
  ring

/-- With βu = 1/(kk·Tu) and βb = 1/(kk·Tb), the expression (βu − βb)²/(kk·Tz·βu·βb²) equals (Tb − Tu)²/(Tz·Tu), the logarithmic error of the tangent Arrhenius line. -/
theorem tangent_log_error_from_inverse_temperatures (Tz Tb Tu kk : ℝ) (hTz : 0 < Tz) (hTb : 0 < Tb) (hTu : 0 < Tu) (hkk : 0 < kk) :
    (1 / (kk * Tu) - 1 / (kk * Tb)) ^ 2 / (kk * Tz * (1 / (kk * Tu)) * (1 / (kk * Tb)) ^ 2) = (Tb - Tu) ^ 2 / (Tz * Tu) := by
  field_simp

end RetentionLifetimeOfASonosMemory
